import Mathlib

/-!
# Threshold variation in a subthreshold inverter: charge balance and the exponent of the delay moments

An n-channel transistor in subthreshold discharges a constant load. Its silicon surface couples to the gate through the oxide capacitance Cox and to the grounded body through the depletion capacitance Cdep, both constant and per unit area; mobile channel charge is neglected. The gate voltage changes by dG, and a fixed charge dQ per area is added at the surface, shifting the threshold by ΔV_T = −dQ/Cox. The surface potential changes by Δψ. The slope factor is n = 1 + Cdep/Cox.

Between inverters the threshold varies as V_T = V_T0 + σ_VT·z, with z a standard Gaussian variable. The delay is then t₀·exp(us1·z), where t₀ is the nominal delay and us1 = σ_VT/(n·kT/q), with kT/q the thermal voltage. The delay moment of order mm is proportional to the integral of exp(mm·us1·z − z²/2) over z.
-/

open Real

namespace ThresholdVariationInASubthresholdInverter

/-- For positive Cox and Cdep, the surface potential change Δψ = (dG + dQ/Cox)/(1 + Cdep/Cox), that is (dG − ΔV_T)/n, satisfies the charge balance Cox·(Δψ − dG) + Cdep·Δψ = dQ. -/
theorem surface_potential_shift_satisfies_charge_balance (Cox Cdep dG dQ : ℝ) (hCox : 0 < Cox) (hCdep : 0 < Cdep) :
    Cox * ((dG + dQ / Cox) / (1 + Cdep / Cox) - dG) + Cdep * (dG + dQ / Cox) / (1 + Cdep / Cox) = dQ := by
  field_simp
  ring

/-- For positive us1 and mm, the exponent mm·us1·z − z²/2 in the integral for the delay moment of order mm equals mm²·us1²/2 − (z − mm·us1)²/2. -/
theorem delay_moment_exponent_completed_square (us1 mm z : ℝ) (hus1 : 0 < us1) (hmm : 0 < mm) :
    mm * us1 * z - z ^ 2 / 2 = mm ^ 2 * us1 ^ 2 / 2 - (z - mm * us1) ^ 2 / 2 := by
  ring

end ThresholdVariationInASubthresholdInverter
